import Mathlib

/-!
# Leaky node and quadratic node of a physical reservoir

A physical reservoir turns an input signal into node states, which a linear readout combines. Two node models appear here.

The first is a leaky node with time constant tl. Its input is held at the constant value u0, its state at the start of the hold is x0, and xs = u0 + (x0 − u0)·exp(−t/tl) is its state at the time t after the start. The quantities x0, u0, t and tl are positive.

The second is a node that responds to the input value v with v + bs·v², where bs > 0 is the coefficient of the quadratic term. For an input uniformly distributed on [−1, 1], the mean of v² is 1/3, and p1 = √3·v and p2 = √5·(3v² − 1)/2 are the normalised Legendre polynomials of degree 1 and 2, taken at v.
-/

open Real

namespace LeakyNodeAndQuadraticNodeOf

/-- Under a constant input, the exponential course of the leaky node's state satisfies the rate equation: the time constant times the time derivative of the state equals the input minus the state. -/
theorem leaky_node_state_satisfies_rate_equation (x0 u0 t tl xs : ℝ) (hx0 : 0 < x0) (hu0 : 0 < u0) (ht : 0 < t) (htl : 0 < tl)
    (exs : xs = u0 + (x0 - u0) * exp ((-t) / tl)) :
    tl * deriv (fun t ↦ u0 + (x0 - u0) * exp ((-t) / tl)) t = u0 - xs := by
  subst exs
  have hder : HasDerivAt (fun t ↦ u0 + (x0 - u0) * exp ((-t) / tl)) _ t :=
    (((hasDerivAt_id' _).fun_neg.div_const tl).exp.const_mul (x0 - u0)).const_add u0
  rw [hder.deriv]
  field_simp
  ring

/-- The deviation of the node's response from its mean, v + bs·(v² − 1/3), is the sum of a linear part p1/√3 and a quadratic part 2·bs·p2/(3√5). -/
theorem quadratic_response_fluctuation_in_legendre_polynomials (v bs p1 p2 : ℝ) (hbs : 0 < bs) (ep1 : p1 = √3 * v) (ep2 : p2 = √5 * (3 * v ^ 2 - 1) / 2) :
    v + bs * (v ^ 2 - 1 / 3) = p1 / √3 + 2 * bs * p2 / (3 * √5) := by
  subst ep2 ep1
  field_simp

end LeakyNodeAndQuadraticNodeOf
